import Mathlib

/-!
# Polarisation energy and equilibrium under stress in a model of tetragonal BaTiO₃

A single-domain crystal of tetragonal BaTiO₃ is described by a polarisation with components P1, P2, P3 along the cubic axes. At zero stress its energy density is modelled as f = −b·p²·(P1² + P2² + P3²)/2 + b·(P1⁴ + P2⁴ + P3⁴)/4 + g·(P1²P2² + P2²P3² + P3²P1²)/2, with constant coefficients b and g. For g > b, p is the magnitude of the spontaneous polarisation at zero field and zero stress.

A tensile stress sig acts along the polar axis 3, at zero electric field, and Psig is the polarisation along this axis under that stress. The electrostrictive part of the strain along the axis is q times the square of the polarisation, where q is the longitudinal electrostrictive coefficient.
-/

open Real

namespace PolarisationEnergyAndEquilibriumUnderStress

/-- The energy density f equals a part that depends only on the squared magnitude P1² + P2² + P3² of the polarisation, plus (g − b)/2 times the sum P1²P2² + P2²P3² + P3²P1². -/
theorem energy_density_eq_isotropic_part_add_anisotropic_part (P1 P2 P3 b g p f : ℝ) (hP1 : 0 < P1) (hP2 : 0 < P2) (hP3 : 0 < P3) (hb : 0 < b)
    (hg : 0 < g) (hp : 0 < p)
    (ef : f = (-b) * p ^ 2 * (P1 ^ 2 + P2 ^ 2 + P3 ^ 2) / 2 + b * (P1 ^ 4 + P2 ^ 4 + P3 ^ 4) / 4 + g * (P1 ^ 2 * P2 ^ 2 + P2 ^ 2 * P3 ^ 2 + P3 ^ 2 * P1 ^ 2) / 2) :
    f = (-b) * p ^ 2 * (P1 ^ 2 + P2 ^ 2 + P3 ^ 2) / 2 + b * (P1 ^ 2 + P2 ^ 2 + P3 ^ 2) ^ 2 / 4 + (g - b) * (P1 ^ 2 * P2 ^ 2 + P2 ^ 2 * P3 ^ 2 + P3 ^ 2 * P1 ^ 2) / 2 := by
  subst ef
  ring

/-- The polarisation Psig = √(p² + 2·q·sig/b) satisfies the equilibrium condition at zero field under the stress sig, b·Psig·(Psig² − p²) = 2·q·sig·Psig. -/
theorem polarisation_under_stress_satisfies_zero_field_equilibrium (b p q sig Psig : ℝ) (hb : 0 < b) (hp : 0 < p) (hq : 0 < q) (hsig : 0 < sig)
    (ePsig : Psig = √(p ^ 2 + 2 * q * sig / b)) :
    b * Psig * (Psig ^ 2 - p ^ 2) = 2 * q * sig * Psig := by
  subst ePsig
  grind

end PolarisationEnergyAndEquilibriumUnderStress
